import Mathlib

/-!
# Carrier profile in the base of a forward-biased p-i-n diode

The base of a p-i-n diode extends from x = −d to x = d, with the anode at −d and the cathode at d. It carries a steady, one-dimensional forward current at uniform temperature. The base is quasineutral and in high-level injection, so electrons and holes have the same density n(x). Their mobilities are equal and constant, the high-level lifetime is constant, and no minority carriers flow into the emitters. The carrier profile is then n(x) = Jt·L/(2qD) · cosh(x/L)/sinh(d/L).

Here d is half the base thickness, L the ambipolar diffusion length, D the ambipolar diffusion coefficient, Jt the total current density and q the elementary charge. All five are positive.
-/

open Real

namespace CarrierProfileInTheBaseOf

/-- For the cosh-shaped carrier profile, 2qD times the density gradient at the cathode edge x = d equals the total current density. -/
theorem carrier_profile_satisfies_cathode_boundary_condition (d L D Jt q : ℝ) (hd : 0 < d) (hL : 0 < L) (hD : 0 < D) (hJt : 0 < Jt) (hq : 0 < q) :
    2 * q * D * deriv (fun x ↦ Jt * L / (2 * q * D) * cosh (x / L) / sinh (d / L)) d = Jt := by
  have hder : HasDerivAt (fun x ↦ Jt * L / (2 * q * D) * cosh (x / L) / sinh (d / L)) _ d :=
    (((hasDerivAt_id' _).div_const L).cosh.const_mul (Jt * L / (2 * q * D))).div_const (sinh (d / L))
  rw [hder.deriv]
  field_simp

/-- The value of the carrier profile at the edge x = d equals Jt·d/(2qD·u·tanh u), where u = d/L is the ratio of the half-thickness to the diffusion length. -/
theorem edge_density_in_terms_of_thickness_ratio (d L D Jt q : ℝ) (hd : 0 < d) (hL : 0 < L) (hD : 0 < D) (hJt : 0 < Jt) (hq : 0 < q) :
    Jt * L / (2 * q * D) * cosh (d / L) / sinh (d / L) = Jt * d / (2 * q * D * (d / L) * tanh (d / L)) := by
  rw [Real.tanh_eq_sinh_div_cosh]
  field_simp

end CarrierProfileInTheBaseOf
